import Mathlib

/-!
# Carrier number and antenna voltage in a terahertz photomixer

Two overlapping laser beams of equal power and polarization create electron–hole pairs in a photoconductive gap. Pairs vanish only by capture, with constant lifetime ts. At time t there are Nt pairs, with mean Ns over a beat period; w is the difference of the lasers' angular frequencies.

A constant voltage source feeds the gap through an antenna of resistance Rs, and a constant capacitance Cs lies across the gap. The mean photoconductance times Rs is much less than one, so the photocurrent is taken as the photoconductance times the source voltage. Is is the mean of this photocurrent, ms its oscillation amplitude divided by Is, and ph its phase lag behind the optical beat. The antenna voltage vt is the source voltage minus the gap voltage at time t.
-/

open Real

namespace CarrierNumberAndAntennaVoltageIn

/-- The stated oscillating pair number satisfies the rate equation with generation rate Ns / ts · (1 + cos(w t)) and capture rate Nt / ts. -/
theorem pair_number_satisfies_rate_equation (t w ts Ns Nt : ℝ) (ht : 0 < t) (hw : 0 < w) (hts : 0 < ts) (hNs : 0 < Ns)
    (eNt : Nt = Ns * (1 + (cos (w * t) + w * ts * sin (w * t)) / (1 + w ^ 2 * ts ^ 2))) :
    deriv (fun t ↦ Ns * (1 + (cos (w * t) + w * ts * sin (w * t)) / (1 + w ^ 2 * ts ^ 2))) t = Ns / ts * (1 + cos (w * t)) - Nt / ts := by
  subst eNt
  have hder : HasDerivAt (fun t ↦ Ns * (1 + (cos (w * t) + w * ts * sin (w * t)) / (1 + w ^ 2 * ts ^ 2))) _ t :=
    (((((hasDerivAt_id' _).const_mul w).cos.fun_add (((hasDerivAt_id' _).const_mul w).sin.const_mul (w * ts))).div_const (1 + w ^ 2 * ts ^ 2)).const_add 1).const_mul Ns
  rw [hder.deriv]
  field_simp
  ring

/-- The stated periodic antenna voltage satisfies the circuit equation in which the photocurrent Is · (1 + ms · cos(w t − ph)) feeds the resistance Rs and the capacitance Cs in parallel. -/
theorem antenna_voltage_satisfies_circuit_equation (t w Rs Cs Is ms ph vt : ℝ) (ht : 0 < t) (hw : 0 < w) (hRs : 0 < Rs) (hCs : 0 < Cs)
    (hIs : 0 < Is) (hms : 0 < ms) (hph : 0 < ph)
    (evt : vt = Is * Rs + Is * ms * Rs * (cos (w * t - ph) + w * Rs * Cs * sin (w * t - ph)) / (1 + w ^ 2 * Rs ^ 2 * Cs ^ 2)) :
    Cs * deriv (fun t ↦ Is * Rs + Is * ms * Rs * (cos (w * t - ph) + w * Rs * Cs * sin (w * t - ph)) / (1 + w ^ 2 * Rs ^ 2 * Cs ^ 2)) t + vt / Rs = Is * (1 + ms * cos (w * t - ph)) := by
  subst evt
  have hder : HasDerivAt (fun t ↦ Is * Rs + Is * ms * Rs * (cos (w * t - ph) + w * Rs * Cs * sin (w * t - ph)) / (1 + w ^ 2 * Rs ^ 2 * Cs ^ 2)) _ t :=
    ((((((hasDerivAt_id' _).const_mul w).sub_const ph).cos.fun_add ((((hasDerivAt_id' _).const_mul w).sub_const ph).sin.const_mul (w * Rs * Cs))).const_mul (Is * ms * Rs)).div_const (1 + w ^ 2 * Rs ^ 2 * Cs ^ 2)).const_add (Is * Rs)
  rw [hder.deriv]
  field_simp
  ring

end CarrierNumberAndAntennaVoltageIn
